import Mathlib

/-!
# Drift velocity peak of electrons in a narrow band

Electrons move along a crystal axis in one band of full width Ws and spatial period ds, with energy (Ws/2)(1−cos θ), θ = p·ds/hb; p is crystal momentum, hb is ħ. A steady uniform electric field F exerts the force fo = eF. The electrons are nondegenerate, uniform in density and obey the semiclassical Boltzmann equation. Transverse motion separates, and collisions relax them with constant time ts to the Maxwell distribution at thermal energy kT.

Write x = fo·ds·ts/hb for the reduced field and y for the equilibrium average of cos θ.

Taken as given: the steady average of cos θ is y/(1+x²); the drift velocity is v = v₀·y·x/(1+x²), with v₀ = Ws·ds/(2·hb). To leading order, y is 1 (cold band, kT ≪ Ws) or Ws/(4·kT) (hot band), and the field factor x/(1+x²) is x (weak field) or 1/x (strong field).
-/

open Real

namespace DriftVelocityPeakOfElectronsIn

/-- The derivative of the band energy with respect to crystal momentum, the group velocity, is Ws·ds/(2·hb)·sin(p·ds/hb) for p > 0. -/
theorem group_velocity_of_cosine_band (Ws ds hb p : ℝ) (hWs : 0 < Ws) (hds : 0 < ds) (hhb : 0 < hb) (hp : 0 < p) :
    deriv (fun p ↦ Ws / 2 * (1 - cos (p * ds / hb))) p = Ws * ds / (2 * hb) * sin (p * ds / hb) := by
  have hder : HasDerivAt (fun p ↦ Ws / 2 * (1 - cos (p * ds / hb))) _ p :=
    ((((hasDerivAt_id' _).mul_const ds).div_const hb).cos.const_sub 1).const_mul (Ws / 2)
  rw [hder.deriv]
  ring

/-- For x > 0, the derivative of the field factor x/(1+x²) with respect to the reduced field x is (1−x²)/(1+x²)². -/
theorem field_factor_derivative (x : ℝ) (hx : 0 < x) :
    deriv (fun x ↦ x / (1 + x ^ 2)) x = (1 - x ^ 2) / (1 + x ^ 2) ^ 2 := by
  have hder : HasDerivAt (fun x ↦ x / (1 + x ^ 2)) _ x :=
    (hasDerivAt_id' _).fun_div (((hasDerivAt_id' _).fun_pow 2).const_add 1) (by positivity)
  rw [hder.deriv]
  ring

/-- The field factor x/(1+x²) is unchanged when the positive reduced field x is replaced by 1/x. -/
theorem field_factor_invariant_under_inversion (x : ℝ) (hx : 0 < x) :
    1 / x / (1 + 1 / x ^ 2) = x / (1 + x ^ 2) := by
  field_simp
  ring

/-- The mean band energy in the field, (Ws/2)(1 − y/(1+x²)), exceeds the equilibrium value (Ws/2)(1 − y) by (Ws·y/2)·x²/(1+x²). -/
theorem excess_band_energy (x y Ws : ℝ) (hx : 0 < x) (hy : 0 < y) (hWs : 0 < Ws) :
    Ws / 2 * (1 - y / (1 + x ^ 2)) - Ws / 2 * (1 - y) = Ws * y / 2 * x ^ 2 / (1 + x ^ 2) := by
  field_simp
  ring

/-- The force, written as x·hb/(ds·ts), times the drift velocity v₀·y·x/(1+x²) equals the excess band energy (Ws·y/2)·x²/(1+x²) divided by the relaxation time ts. -/
theorem power_equals_excess_energy_over_relaxation_time (x y Ws ds ts hb : ℝ) (hx : 0 < x) (hy : 0 < y) (hWs : 0 < Ws) (hds : 0 < ds)
    (hts : 0 < ts) (hhb : 0 < hb) :
    x * hb / (ds * ts) * (Ws * ds / (2 * hb)) * y * x / (1 + x ^ 2) = Ws * y / 2 * x ^ 2 / (1 + x ^ 2) / ts := by
  field_simp

/-- The leading term v₀·x of the drift velocity for a cold band in a weak field equals fo·ts·Ws·ds²/(2·hb²). -/
theorem cold_weak_field_leading_term (Ws ds ts fo hb : ℝ) (hWs : 0 < Ws) (hds : 0 < ds) (hts : 0 < ts) (hfo : 0 < fo)
    (hhb : 0 < hb) :
    Ws * ds / (2 * hb) * (fo * ds * ts / hb) = fo * ts * Ws * ds ^ 2 / (2 * hb ^ 2) := by
  ring

/-- The leading term v₀/x of the drift velocity for a cold band in a strong field equals Ws/(2·fo·ts), which contains neither ds nor hb. -/
theorem cold_strong_field_leading_term (Ws ds ts fo hb : ℝ) (hWs : 0 < Ws) (hds : 0 < ds) (hts : 0 < ts) (hfo : 0 < fo)
    (hhb : 0 < hb) :
    Ws * ds / (2 * hb) / (fo * ds * ts / hb) = Ws / (2 * fo * ts) := by
  field_simp

/-- The leading term v₀·(Ws/(4·kT))·x of the drift velocity for a hot band in a weak field equals fo·ts·Ws²·ds²/(8·hb²·kT). -/
theorem hot_weak_field_leading_term (Ws ds ts fo hb kT : ℝ) (hWs : 0 < Ws) (hds : 0 < ds) (hts : 0 < ts) (hfo : 0 < fo)
    (hhb : 0 < hb) (hkT : 0 < kT) :
    Ws * ds / (2 * hb) * (Ws / (2 * kT) / 2) * (fo * ds * ts / hb) = fo * ts * Ws ^ 2 * ds ^ 2 / (8 * hb ^ 2 * kT) := by
  ring

/-- The leading term v₀·(Ws/(4·kT))/x of the drift velocity for a hot band in a strong field equals Ws²/(8·fo·ts·kT), which contains neither ds nor hb. -/
theorem hot_strong_field_leading_term (Ws ds ts fo hb kT : ℝ) (hWs : 0 < Ws) (hds : 0 < ds) (hts : 0 < ts) (hfo : 0 < fo)
    (hhb : 0 < hb) (hkT : 0 < kT) :
    Ws * ds / (2 * hb) * (Ws / (2 * kT) / 2) / (fo * ds * ts / hb) = Ws ^ 2 / (8 * fo * ts * kT) := by
  field_simp
  ring

/-- For x > 0, the local power-law exponent of the field factor x/(1+x²), that is, x times its derivative divided by its value, is (1−x²)/(1+x²). -/
theorem field_factor_local_exponent (x : ℝ) (hx : 0 < x) :
    x * deriv (fun x ↦ x / (1 + x ^ 2)) x / (x / (1 + x ^ 2)) = (1 - x ^ 2) / (1 + x ^ 2) := by
  have hder : HasDerivAt (fun x ↦ x / (1 + x ^ 2)) _ x :=
    (hasDerivAt_id' _).fun_div (((hasDerivAt_id' _).fun_pow 2).const_add 1) (by positivity)
  rw [hder.deriv]
  field_simp
  ring

end DriftVelocityPeakOfElectronsIn
